import Mathlib

/-!
# Width dependence of cap-controlled electromigration drift in a bamboo line

In a bamboo line, electromigration moves atoms only along the top interface, at uniform current density j and without back stress. A void filling the section grows from the cathode. Its correct speed is v = (sd/sH)·sD·sf/skT, giving the lifetime sL/v. A deliberately wrong speed, v_W = sd·sw·sD·sf/(sw0·sH·skT), uses a reference line's section for the void front instead of the line's own.

All symbols are positive: sw is the line width, sw0 the reference width, sH the line height, sd the interface layer's thickness, sD the diffusivity in that layer, skT the thermal energy k_B·T, sZ the effective charge number's magnitude, se the elementary charge, sr the resistivity, sf = sZ·se·sr·j the force per atom, sI = j·sw·sH the current, sL the critical void length, sm the number of equal strips dividing the width, and x the position along the electron flow.
-/

open Real

namespace WidthDependenceOfCapControlledElectromigration

/-- The diffusivity times the logarithmic derivative of exp(sf·x/skT) with respect to x equals sD·sf/skT, the Nernst–Einstein expression for the drift speed. -/
theorem diffusivity_times_log_derivative_eq_nernst_einstein_speed (sD skT sf x : ℝ) (hsD : 0 < sD) (hskT : 0 < skT) (hsf : 0 < sf) (hx : 0 < x) :
    sD * deriv (fun x ↦ exp (sf * x / skT)) x / exp (sf * x / skT) = sD * sf / skT := by
  have hder : HasDerivAt (fun x ↦ exp (sf * x / skT)) _ x :=
    (((hasDerivAt_id' _).const_mul sf).div_const skT).exp
  rw [hder.deriv]
  field_simp

/-- At the same force per atom, the wrong formula gives a strip of width sw/sm the speed it gives the whole line, divided by sm. -/
theorem wrong_speed_of_strip_eq_wrong_speed_div_strip_count (sw sw0 sH sd sD skT sf sm : ℝ) (hsw : 0 < sw) (hsw0 : 0 < sw0) (hsH : 0 < sH)
    (hsd : 0 < sd) (hsD : 0 < sD) (hskT : 0 < skT) (hsf : 0 < sf) (hsm : 0 < sm) :
    sd * (sw / sm) * sD * sf / (sw0 * sH * skT) = sd * sw * sD * sf / (sw0 * sH * skT) / sm := by
  ring

/-- The cross-sectional area sd·sw of the interface layer has width exponent 1: sw times the derivative of its logarithm with respect to sw equals 1. -/
theorem interface_area_width_exponent_eq_one (sw sd : ℝ) (hsw : 0 < sw) (hsd : 0 < sd) :
    sw * deriv (fun sw ↦ log (sd * sw)) sw = 1 := by
  have hder : HasDerivAt (fun sw ↦ log (sd * sw)) _ sw :=
    ((hasDerivAt_id' _).const_mul sd).log (by positivity)
  rw [hder.deriv]
  field_simp

/-- The area sw·sH of the void front has width exponent 1: sw times the derivative of its logarithm with respect to sw equals 1. -/
theorem void_front_area_width_exponent_eq_one (sw sH : ℝ) (hsw : 0 < sw) (hsH : 0 < sH) :
    sw * deriv (fun sw ↦ log (sw * sH)) sw = 1 := by
  have hder : HasDerivAt (fun sw ↦ log (sw * sH)) _ sw :=
    ((hasDerivAt_id' _).mul_const sH).log (by positivity)
  rw [hder.deriv]
  field_simp

/-- At fixed force per atom, the wrong speed v_W has width exponent 1: sw times the derivative of ln v_W with respect to sw equals 1. -/
theorem wrong_speed_width_exponent_eq_one (sw sw0 sH sd sD skT sf : ℝ) (hsw : 0 < sw) (hsw0 : 0 < sw0) (hsH : 0 < sH)
    (hsd : 0 < sd) (hsD : 0 < sD) (hskT : 0 < skT) (hsf : 0 < sf) :
    sw * deriv (fun sw ↦ log (sd * sw * sD * sf / (sw0 * sH * skT))) sw = 1 := by
  have hder : HasDerivAt (fun sw ↦ log (sd * sw * sD * sf / (sw0 * sH * skT))) _ sw :=
    (((((hasDerivAt_id' _).const_mul sd).mul_const sD).mul_const sf).div_const (sw0 * sH * skT)).log (by positivity)
  rw [hder.deriv]
  field_simp

/-- With j = sI/(sw·sH), the correct speed becomes sd·sD·sZ·se·sr·sI/(sw·sH²·skT), which at fixed current is inversely proportional to the width. -/
theorem speed_at_fixed_current_inversely_proportional_to_width (sw sH sd sD sZ se sr skT sI : ℝ) (hsw : 0 < sw) (hsH : 0 < sH) (hsd : 0 < sd)
    (hsD : 0 < sD) (hsZ : 0 < sZ) (hse : 0 < se) (hsr : 0 < sr) (hskT : 0 < skT)
    (hsI : 0 < sI) :
    sd / sH * (sD / skT) * sZ * se * sr * (sI / (sw * sH)) = sd * sD * sZ * se * sr * sI / (sw * sH ^ 2 * skT) := by
  ring

/-- With j = sI/(sw·sH), the correct lifetime becomes sL·sw·sH²·skT/(sd·sD·sZ·se·sr·sI), which at fixed current is proportional to the width. -/
theorem lifetime_at_fixed_current_proportional_to_width (sw sH sd sD sZ se sr skT sL sI : ℝ) (hsw : 0 < sw) (hsH : 0 < sH) (hsd : 0 < sd)
    (hsD : 0 < sD) (hsZ : 0 < sZ) (hse : 0 < se) (hsr : 0 < sr) (hskT : 0 < skT)
    (hsL : 0 < sL) (hsI : 0 < sI) :
    sL * sH * skT / (sd * sD * sZ * se * sr * (sI / (sw * sH))) = sL * sw * sH ^ 2 * skT / (sd * sD * sZ * se * sr * sI) := by
  field_simp

/-- With j = sI/(sw·sH), the wrong speed becomes sd·sD·sZ·se·sr·sI/(sw0·sH²·skT), which at fixed current does not depend on the width sw. -/
theorem wrong_speed_at_fixed_current_independent_of_width (sw sw0 sH sd sD sZ se sr skT sI : ℝ) (hsw : 0 < sw) (hsw0 : 0 < sw0) (hsH : 0 < sH)
    (hsd : 0 < sd) (hsD : 0 < sD) (hsZ : 0 < sZ) (hse : 0 < se) (hsr : 0 < sr)
    (hskT : 0 < skT) (hsI : 0 < sI) :
    sd * sw / (sw0 * sH) * (sD / skT) * sZ * se * sr * (sI / (sw * sH)) = sd * sD * sZ * se * sr * sI / (sw0 * sH ^ 2 * skT) := by
  field_simp

end WidthDependenceOfCapControlledElectromigration
